import Mathlib

/-!
# Cubic dipole response: secular terms, frequency averages and hydrogenic scaling

In atomic units, the cubic dipole response γ of a system with a nondegenerate ground state at zero energy is, off resonance, a sum over states and frequency permutations. Each term has four dipole factors and three energy denominators.

The field frequencies are w1, w2, w3; w0 = −(w1 + w2 + w3) is minus the output frequency, and WL = w0² + w1² + w2² + w3². Permutation averages enter the quadratic frequency dependence of γ.

Secular terms have the ground state as middle intermediate state and denominator −sXY, where s = w1 + w2, X = Eₘ + w0, Y = Eₙ − w1, and Eₘ, Eₙ are excitation energies. Each has a partner with equal numerator and denominator s(X + s)(Y + s).

For a hydrogen-like system with effective mass ms and effective charge Z (1/ε for a donor in dielectric constant ε), EE = ms·Z² is the energy unit and aa = 1/(ms·Z) the length unit.
-/

open Real

namespace CubicDipoleResponseSecularTermsFrequency

/-- For positive X, Y and s, the frequency factors −1/(sXY) and 1/(s(X + s)(Y + s)) of a secular term and its partner add up to −1/(XY(Y + s)) − 1/(X(X + s)(Y + s)), which has no factor 1/s. -/
theorem paired_secular_factors_cancel_pole (X Y s : ℝ) (hX : 0 < X) (hY : 0 < Y) (hs : 0 < s) :
    (-1) / (s * X * Y) + 1 / (s * (X + s) * (Y + s)) = (-1) / (X * Y * (Y + s)) - 1 / (X * (X + s) * (Y + s)) := by
  field_simp
  ring

/-- For four real frequencies that sum to zero, the product of two of them, averaged over the six pairs, is −WL/12, where WL is the sum of their squares. -/
theorem mean_product_of_frequency_pairs (w1 w2 w3 w0 WL : ℝ) (ew0 : w0 = -(w1 + w2 + w3))
    (eWL : WL = w0 ^ 2 + w1 ^ 2 + w2 ^ 2 + w3 ^ 2) :
    (w0 * w1 + w0 * w2 + w0 * w3 + w1 * w2 + w1 * w3 + w2 * w3) / 6 = (-WL) / 12 := by
  subst eWL ew0
  ring

/-- For four real frequencies that sum to zero, the squared sum of two of them, averaged over the six pairs, is WL/3, where WL is the sum of their squares. -/
theorem mean_square_of_frequency_pair_sums (w1 w2 w3 w0 WL : ℝ) (ew0 : w0 = -(w1 + w2 + w3))
    (eWL : WL = w0 ^ 2 + w1 ^ 2 + w2 ^ 2 + w3 ^ 2) :
    ((w0 + w1) ^ 2 + (w0 + w2) ^ 2 + (w0 + w3) ^ 2 + (w1 + w2) ^ 2 + (w1 + w3) ^ 2 + (w2 + w3) ^ 2) / 6 = WL / 3 := by
  subst eWL ew0
  ring

/-- For positive mass ms and charge Z, the fourth power of the length unit divided by the cube of the energy unit, which is the unit of γ, equals 1/(ms⁷Z¹⁰). -/
theorem hydrogenic_cubic_response_unit_scaling (Z ms EE aa : ℝ) (hZ : 0 < Z) (hms : 0 < ms) (eEE : EE = ms * Z ^ 2)
    (eaa : aa = 1 / (ms * Z)) :
    aa ^ 4 / EE ^ 3 = 1 / (ms ^ 7 * Z ^ 10) := by
  subst eaa eEE
  ring

end CubicDipoleResponseSecularTermsFrequency
